import Mathlib

/-!
# RIDME with a high-spin partner: relaxation rates and modulation weights

In relaxation-induced dipolar modulation enhancement (RIDME), an observer spin is coupled to a partner of spin S whose magnetic quantum number m changes by relaxation. Assume equal populations and golden-rule rates with one spectral density for all transitions. The rates for m → m+1 and m → m−1 are aplus/T₁ and aminus/T₁, where aplus = [S(S+1) − m(m+1)]/2, aminus = [S(S+1) − m(m−1)]/2, and T₁ is the partner's longitudinal relaxation time.

For S = 5/2, x is the mixing time divided by T₁. P1, …, P5 are the probabilities that m has a net change of magnitude 1, …, 5 during mixing; they weight the corresponding harmonics of the dipolar frequency. The modulation depth is dep = (1/6) Σ (1 − exp(−λx)), summed over λ = 1, 3, 6, 10, 15. The explicit expressions for P1, …, P5 and dep, from the rate matrix's eigenvectors and eigenvalues, are taken as premises.
-/

open Real

namespace RidmeWithAHighSpinPartner

/-- The upward rate out of level m minus the downward rate, both in units of 1/T₁, equals −m. -/
theorem up_minus_down_rate_coefficient_eq_neg_m (S m aminus aplus : ℝ) (hS : 0 < S) (eaminus : aminus = (S * (S + 1) - m * (m - 1)) / 2)
    (eaplus : aplus = (S * (S + 1) - m * (m + 1)) / 2) :
    aplus - aminus = -m := by
  subst eaplus eaminus
  ring

/-- The upward and downward rates out of level m, in units of 1/T₁, add up to S(S+1) − m². -/
theorem sum_of_up_and_down_rate_coefficients (S m aminus aplus : ℝ) (hS : 0 < S) (eaminus : aminus = (S * (S + 1) - m * (m - 1)) / 2)
    (eaplus : aplus = (S * (S + 1) - m * (m + 1)) / 2) :
    aplus + aminus = S * (S + 1) - m ^ 2 := by
  subst eaplus eaminus
  ring

/-- For S = 5/2, the given weights of the fundamental and the four overtones add up to the modulation depth dep at every positive mixing time. -/
theorem harmonic_weights_sum_to_modulation_depth (x P1 P2 P3 P4 P5 dep : ℝ) (hx : 0 < x)
    (eP1 : P1 = (5 / 6 + 35 * exp (-x) / 70 + 14 * exp ((-3) * x) / 84 - 30 * exp ((-6) * x) / 180 - 14 * exp ((-10) * x) / 28 - 210 * exp ((-15) * x) / 252) / 3)
    (eP2 : P2 = (4 / 6 + 4 * exp (-x) / 70 - 32 * exp ((-3) * x) / 84 - 96 * exp ((-6) * x) / 180 - 8 * exp ((-10) * x) / 28 + 120 * exp ((-15) * x) / 252) / 3)
    (eP3 : P3 = (3 / 6 - 19 * exp (-x) / 70 - 39 * exp ((-3) * x) / 84 - 9 * exp ((-6) * x) / 180 + 13 * exp ((-10) * x) / 28 - 45 * exp ((-15) * x) / 252) / 3)
    (eP4 : P4 = (2 / 6 - 30 * exp (-x) / 70 - 10 * exp ((-3) * x) / 84 + 70 * exp ((-6) * x) / 180 - 6 * exp ((-10) * x) / 28 + 10 * exp ((-15) * x) / 252) / 3)
    (eP5 : P5 = (1 / 6 - 25 * exp (-x) / 70 + 25 * exp ((-3) * x) / 84 - 25 * exp ((-6) * x) / 180 + exp ((-10) * x) / 28 - exp ((-15) * x) / 252) / 3)
    (edep : dep = (5 - exp (-x) - exp ((-3) * x) - exp ((-6) * x) - exp ((-10) * x) - exp ((-15) * x)) / 6) :
    P1 + P2 + P3 + P4 + P5 = dep := by
  subst edep eP5 eP4 eP3 eP2 eP1
  ring

/-- For S = 5/2, the given probabilities yield a mean square change of m during the mixing time, P1 + 4 P2 + 9 P3 + 16 P4 + 25 P5, equal to (35/6)(1 − exp(−x)). -/
theorem mean_square_change_of_m_for_spin_five_halves (x P1 P2 P3 P4 P5 : ℝ) (hx : 0 < x)
    (eP1 : P1 = (5 / 6 + 35 * exp (-x) / 70 + 14 * exp ((-3) * x) / 84 - 30 * exp ((-6) * x) / 180 - 14 * exp ((-10) * x) / 28 - 210 * exp ((-15) * x) / 252) / 3)
    (eP2 : P2 = (4 / 6 + 4 * exp (-x) / 70 - 32 * exp ((-3) * x) / 84 - 96 * exp ((-6) * x) / 180 - 8 * exp ((-10) * x) / 28 + 120 * exp ((-15) * x) / 252) / 3)
    (eP3 : P3 = (3 / 6 - 19 * exp (-x) / 70 - 39 * exp ((-3) * x) / 84 - 9 * exp ((-6) * x) / 180 + 13 * exp ((-10) * x) / 28 - 45 * exp ((-15) * x) / 252) / 3)
    (eP4 : P4 = (2 / 6 - 30 * exp (-x) / 70 - 10 * exp ((-3) * x) / 84 + 70 * exp ((-6) * x) / 180 - 6 * exp ((-10) * x) / 28 + 10 * exp ((-15) * x) / 252) / 3)
    (eP5 : P5 = (1 / 6 - 25 * exp (-x) / 70 + 25 * exp ((-3) * x) / 84 - 25 * exp ((-6) * x) / 180 + exp ((-10) * x) / 28 - exp ((-15) * x) / 252) / 3) :
    P1 + 4 * P2 + 9 * P3 + 16 * P4 + 25 * P5 = 35 / 6 * (1 - exp (-x)) := by
  subst eP5 eP4 eP3 eP2 eP1
  ring

end RidmeWithAHighSpinPartner
